import Mathlib

/-!
# Heat balance of a self-heated solder joint

A current heats a solder joint, and the heat flows to ambient through a constant thermal resistance. The whole current path is at the uniform joint temperature, and its electrical resistance grows linearly with temperature. In the steady state, the joint's temperature rise above ambient equals the thermal resistance times the electrical power.

u is the current density. q is the thermal resistance times the electrical resistance at the original ambient temperature times the square of the path's cross-section, so q·u² is the rise that this electrical resistance alone would give. s is the temperature coefficient of resistance, referred to the original ambient temperature. D = q·u²/(1 − s·q·u²) is the joint's temperature rise above the original ambient, and y is an increase of the ambient temperature.
-/

open Real

namespace HeatBalanceOfASelfHeated

/-- The temperature rise D satisfies the steady heat balance in which the path's resistance is increased by the factor 1 + s·D. -/
theorem temperature_rise_satisfies_heat_balance (u q s D : ℝ) (hu : 0 < u) (hq : 0 < q) (hs : 0 < s) (hne : 1 - s * q * u ^ 2 ≠ 0)
    (eD : D = q * u ^ 2 / (1 - s * q * u ^ 2)) :
    D = q * u ^ 2 * (1 + s * D) := by
  subst eD
  grind

/-- When ambient is hotter by y at the same current density, the rise D·(1 + s·y) above the new ambient satisfies the steady heat balance. The resistance in this balance is taken at the new joint temperature, which lies y + D·(1 + s·y) above the original ambient. -/
theorem scaled_rise_satisfies_balance_at_hotter_ambient (u q s y D : ℝ) (hu : 0 < u) (hq : 0 < q) (hs : 0 < s) (hy : 0 < y)
    (hne : 1 - s * q * u ^ 2 ≠ 0) (eD : D = q * u ^ 2 / (1 - s * q * u ^ 2)) :
    D * (1 + s * y) = q * u ^ 2 * (1 + s * (y + D * (1 + s * y))) := by
  subst eD
  grind

end HeatBalanceOfASelfHeated
